import Mathlib

/-!
# Zero strain at the free ends of a stiff island on a stretched substrate

A stiff island is bonded through a soft interlayer to a substrate under uniform tensile strain a. The island is a linear elastic membrane in plane strain, without bending and with load-free end faces. The interlayer is linear elastic and carries only shear stress, and the island does not alter the substrate displacement a·x. The position x along the stretch direction is measured from the midpoint of the island.

L is the length of the island along x, hm its thickness and Ym its plane-strain modulus (axial stress over axial strain). sm is the thickness of the interlayer and Gm its shear modulus. The transfer length is √(Ym·hm·sm/Gm). The function of x in the theorems is the displacement of the island along x, and its derivative with respect to x is the axial strain of the island.
-/

open Real

namespace ZeroStrainAtTheFreeEnds

/-- The axial strain of the island, computed from its displacement, is zero at the right end x = L/2. -/
theorem island_strain_zero_at_right_end (L Ym hm sm Gm a : ℝ) (hL : 0 < L) (hYm : 0 < Ym) (hhm : 0 < hm) (hsm : 0 < sm)
    (hGm : 0 < Gm) (ha : 0 < a) :
    deriv (fun x ↦ a * x - a * √(Ym * hm * sm / Gm) * sinh (x / √(Ym * hm * sm / Gm)) / cosh (L / (2 * √(Ym * hm * sm / Gm)))) (L / 2) = 0 := by
  have hder : HasDerivAt (fun x ↦ a * x - a * √(Ym * hm * sm / Gm) * sinh (x / √(Ym * hm * sm / Gm)) / cosh (L / (2 * √(Ym * hm * sm / Gm)))) _ (L / 2) :=
    ((hasDerivAt_id' _).const_mul a).fun_sub ((((hasDerivAt_id' _).div_const (√(Ym * hm * sm / Gm))).sinh.const_mul (a * √(Ym * hm * sm / Gm))).div_const (cosh (L / (2 * √(Ym * hm * sm / Gm)))))
  rw [hder.deriv]
  field_simp
  ring

/-- The axial strain of the island, computed from the same displacement, is zero at the left end x = −L/2. -/
theorem island_strain_zero_at_left_end (L Ym hm sm Gm a : ℝ) (hL : 0 < L) (hYm : 0 < Ym) (hhm : 0 < hm) (hsm : 0 < sm)
    (hGm : 0 < Gm) (ha : 0 < a) :
    deriv (fun x ↦ a * x - a * √(Ym * hm * sm / Gm) * sinh (x / √(Ym * hm * sm / Gm)) / cosh (L / (2 * √(Ym * hm * sm / Gm)))) ((-L) / 2) = 0 := by
  have hder : HasDerivAt (fun x ↦ a * x - a * √(Ym * hm * sm / Gm) * sinh (x / √(Ym * hm * sm / Gm)) / cosh (L / (2 * √(Ym * hm * sm / Gm)))) _ ((-L) / 2) :=
    ((hasDerivAt_id' _).const_mul a).fun_sub ((((hasDerivAt_id' _).div_const (√(Ym * hm * sm / Gm))).sinh.const_mul (a * √(Ym * hm * sm / Gm))).div_const (cosh (L / (2 * √(Ym * hm * sm / Gm)))))
  rw [hder.deriv]
  simp only [Real.sinh_eq, Real.cosh_eq, Real.tanh_eq_sinh_div_cosh]
  field_simp
  ring

end ZeroStrainAtTheFreeEnds
